import Mathlib

/-!
# Cathode fall of a DC glow discharge: ion current and departure from the normal glow

A DC glow discharge burns over a plane cathode at fixed gas composition, temperature and pressure. Electron space charge is neglected, and the field magnitude falls linearly to zero at the glow edge. The ionisation coefficient depends exponentially on the inverse field and is evaluated at the mean field; the electron yield per ion is constant. The normal glow is taken as the state of minimum fall voltage.

z is the distance from the cathode, Vs the voltage across the cathode fall, ds the thickness of the fall, ep the vacuum permittivity and ms the ion mobility. r is the fall thickness divided by its value in the normal glow. Relative to their normal values, the fall voltage is r / (1 + log r) and the current density is 1 / (r (1 + log r)²), with log the natural logarithm.
-/

open Real

namespace CathodeFallOfADcGlow

/-- For the linear field, the ion charge density given by Poisson's equation times the ion drift speed at the cathode equals 4 ep ms Vs² / ds³. -/
theorem ion_current_density_at_cathode (z Vs ds ep ms : ℝ) (hz : 0 < z) (hVs : 0 < Vs) (hds : 0 < ds) (hep : 0 < ep)
    (hms : 0 < ms) :
    (-ep) * deriv (fun z ↦ 2 * Vs / ds * (1 - z / ds)) z * ms * (2 * Vs / ds * (1 - 0 / ds)) = 4 * ep * ms * Vs ^ 2 / ds ^ 3 := by
  have hder : HasDerivAt (fun z ↦ 2 * Vs / ds * (1 - z / ds)) _ z :=
    (((hasDerivAt_id' _).div_const ds).const_sub 1).const_mul (2 * Vs / ds)
  rw [hder.deriv]
  ring

/-- The derivative of the relative fall voltage with respect to the relative fall thickness r is log r / (1 + log r)². -/
theorem deriv_voltage_ratio_wrt_thickness_ratio (r : ℝ) (hr : 0 < r) (hne : 1 + log r ≠ 0) (hne1 : (1 + log r) ^ 2 ≠ 0) :
    deriv (fun r ↦ r / (1 + log r)) r = log r / (1 + log r) ^ 2 := by
  have hder : HasDerivAt (fun r ↦ r / (1 + log r)) _ r :=
    (hasDerivAt_id' _).fun_div (((hasDerivAt_id' _).log (by positivity)).const_add 1) hne
  rw [hder.deriv]
  field_simp
  ring

/-- The derivative of the relative current density with respect to the relative fall thickness r is −(3 + log r) / (r² (1 + log r)³). -/
theorem deriv_current_density_ratio_wrt_thickness_ratio (r : ℝ) (hr : 0 < r) (hne : r * (1 + log r) ^ 2 ≠ 0) (hne1 : r ^ 2 * (1 + log r) ^ 3 ≠ 0) :
    deriv (fun r ↦ 1 / (r * (1 + log r) ^ 2)) r = (-(3 + log r)) / (r ^ 2 * (1 + log r) ^ 3) := by
  have hder : HasDerivAt (fun r ↦ 1 / (r * (1 + log r) ^ 2)) _ r :=
    (hasDerivAt_const _ 1).fun_div ((hasDerivAt_id' _).fun_mul ((((hasDerivAt_id' _).log (by positivity)).const_add 1).fun_pow 2)) hne
  rw [hder.deriv]
  grind

end CathodeFallOfADcGlow
